import Mathlib

/-!
# Band-tail occupation and trap-assisted transfer in a tunnel transistor

In a tunnel transistor, electrons pass from a p-type silicon source into an empty channel, either from a valence band tail or through traps.

The tail states are in equilibrium with the source, and their density is proportional to exp(−x/s). Here x is the electron energy measured upward from the nominal valence band edge, s is the decay energy of the tail, m is the source Fermi level, and t is the thermal energy kT.

A trap has one state and holds at most one electron. Its energy minus the Fermi level, divided by kT, is y. A filled trap returns its electron to the source at rate wc and loses it to the channel at rate wt. By detailed balance, the source fills an empty trap at rate wc·exp(−y).
-/

open Real

namespace BandTailOccupationAndTrapAssisted

/-- For the tail factor exp(−x/s) times the Fermi occupation, the negative logarithmic derivative with respect to the energy x is 1/s plus the unoccupied fraction divided by kT. -/
theorem neg_log_deriv_occupied_tail_density (x s t m : ℝ) (hx : 0 < x) (hs : 0 < s) (ht : 0 < t) (hm : 0 < m) :
    -deriv (fun x ↦ log (exp ((-x) / s) / (1 + exp ((x - m) / t)))) x = 1 / s + (1 - 1 / (1 + exp ((x - m) / t))) / t := by
  have hder : HasDerivAt (fun x ↦ log (exp ((-x) / s) / (1 + exp ((x - m) / t)))) _ x :=
    (((hasDerivAt_id' _).fun_neg.div_const s).exp.fun_div ((((hasDerivAt_id' _).sub_const m).div_const t).exp.const_add 1) (by positivity)).log (by positivity)
  rw [hder.deriv]
  field_simp
  ring

/-- For a trap above the Fermi level, the steady-state transfer rate to the channel, written with the filling and emptying rates, equals wt times a Fermi function whose exponential is multiplied by 1 + wt/wc. -/
theorem trap_transfer_rate_eq_shifted_fermi (y wc wt : ℝ) (hy : 0 < y) (hwc : 0 < wc) (hwt : 0 < wt) :
    wt * wc * exp (-y) / (wc * exp (-y) + wc + wt) = wt / (1 + (1 + wt / wc) * exp y) := by
  simp only [Real.exp_add, Real.exp_sub, Real.exp_neg]
  field_simp
  ring

end BandTailOccupationAndTrapAssisted
